import Mathlib

/-!
# First-order errors of excitation energy and oscillator strength from a trial vector

In the Tamm–Dancoff approximation with an adiabatic kernel, excitation energies are eigenvalues of a real symmetric matrix A. A unit trial vector x = u cos p + w sin p makes the angle p with a unit eigenvector u; w is a fixed unit vector orthogonal to u. With l1 the eigenvalue of u and k1 = wᵀAw, the trial energy is θ = xᵀAx = l1 cos²p + k1 sin²p.

The vector d collects the transition dipole lengths, all along one axis. Assuming dᵀu ≠ 0, set q = dᵀw / dᵀu, so the trial transition dipole is M = dᵀx = (dᵀu)(cos p + q sin p). The oscillator strength f is proportional to θM², and hence equals θ (cos p + q sin p)² times a factor independent of p. The theorems take l1, k1 and q positive.
-/

open Real

namespace FirstOrderErrorsOfExcitationEnergy

/-- The derivative of the trial energy with respect to the angle p vanishes at p = 0, where the trial vector is the eigenvector. -/
theorem trial_energy_stationary_at_eigenvector (k1 l1 : ℝ) (hk1 : 0 < k1) (hl1 : 0 < l1) :
    deriv (fun p ↦ l1 * (cos p) ^ 2 + k1 * (sin p) ^ 2) 0 = 0 := by
  have hder : HasDerivAt (fun p ↦ l1 * (cos p) ^ 2 + k1 * (sin p) ^ 2) _ 0 :=
    (((hasDerivAt_id' _).cos.fun_pow 2).const_mul l1).fun_add (((hasDerivAt_id' _).sin.fun_pow 2).const_mul k1)
  rw [hder.deriv]
  norm_num

/-- The oscillator strength without its constant factor, θ (cos p + q sin p)², has derivative 2 q l1 with respect to the angle p at p = 0. For positive q and l1, it thus changes at first order in p. -/
theorem scaled_oscillator_strength_slope_at_eigenvector (q k1 l1 : ℝ) (hq : 0 < q) (hk1 : 0 < k1) (hl1 : 0 < l1) :
    deriv (fun p ↦ (l1 * (cos p) ^ 2 + k1 * (sin p) ^ 2) * (cos p + q * sin p) ^ 2) 0 = 2 * q * l1 := by
  have hder : HasDerivAt (fun p ↦ (l1 * (cos p) ^ 2 + k1 * (sin p) ^ 2) * (cos p + q * sin p) ^ 2) _ 0 :=
    ((((hasDerivAt_id' _).cos.fun_pow 2).const_mul l1).fun_add (((hasDerivAt_id' _).sin.fun_pow 2).const_mul k1)).fun_mul (((hasDerivAt_id' _).cos.fun_add ((hasDerivAt_id' _).sin.const_mul q)).fun_pow 2)
  rw [hder.deriv]
  simp
  ring

end FirstOrderErrorsOfExcitationEnergy
